import Mathlib

/-!
# Momentum identities for the Oppenheimer–Brinkman–Kramers electron capture cross section

A bare nucleus of charge Zp, moving on a straight line with constant speed v, captures the 1s electron of a hydrogen-like target of nuclear charge Zt into shell n. The treatment is nonrelativistic, first order and in atomic units. Here kap = Zp/n, so the final binding energy is kap²/2. kpar is the component along the velocity of the electron's momentum k relative to the projectile; the time integration fixes kpar = −(v² + Zt² − kap²)/(2v). In the target frame this component is kpar + v. bsym is β = [v² + 2(kap² + Zt²) + (kap² − Zt²)²/v²]/4, whose fifth power appears in the cross section's denominator.

Fock's projection maps k to (2·kap·k, kap² − k²)/(k² + kap²) on a unit sphere. (x, y) and (z, t) are two momenta in a coordinate plane, with a1 = x² + y² + kap² and a2 = z² + t² + kap².
-/

open Real

namespace MomentumIdentitiesForTheOppenheimerBrinkman

/-- At the longitudinal momentum fixed by the time integration, kpar² + kap², the part of the final-state denominator k² + kap² that is independent of the transverse momentum, equals β. -/
theorem final_state_longitudinal_term_eq_beta (v Zt kap bsym kpar : ℝ) (hv : 0 < v) (hZt : 0 < Zt) (hkap : 0 < kap)
    (ebsym : bsym = (v ^ 2 + 2 * (kap ^ 2 + Zt ^ 2) + (kap ^ 2 - Zt ^ 2) ^ 2 / v ^ 2) / 4)
    (ekpar : kpar = (-(v ^ 2 + Zt ^ 2 - kap ^ 2)) / (2 * v)) :
    kpar ^ 2 + kap ^ 2 = bsym := by
  subst ekpar ebsym
  field_simp
  ring

/-- At the same longitudinal momentum, (kpar + v)² + Zt², the corresponding part of the denominator of the target's 1s state, also equals β. -/
theorem initial_state_longitudinal_term_eq_beta (v Zt kap bsym kpar : ℝ) (hv : 0 < v) (hZt : 0 < Zt) (hkap : 0 < kap)
    (ebsym : bsym = (v ^ 2 + 2 * (kap ^ 2 + Zt ^ 2) + (kap ^ 2 - Zt ^ 2) ^ 2 / v ^ 2) / 4)
    (ekpar : kpar = (-(v ^ 2 + Zt ^ 2 - kap ^ 2)) / (2 * v)) :
    (kpar + v) ^ 2 + Zt ^ 2 = bsym := by
  subst ekpar ebsym
  field_simp
  ring

/-- β factorizes as [v² + (kap + Zt)²][v² + (kap − Zt)²]/(4v²). -/
theorem beta_factorization (v Zt kap bsym : ℝ) (hv : 0 < v) (hZt : 0 < Zt) (hkap : 0 < kap)
    (ebsym : bsym = (v ^ 2 + 2 * (kap ^ 2 + Zt ^ 2) + (kap ^ 2 - Zt ^ 2) ^ 2 / v ^ 2) / 4) :
    bsym = (v ^ 2 + (kap + Zt) ^ 2) * (v ^ 2 + (kap - Zt) ^ 2) / (4 * v ^ 2) := by
  subst ebsym
  field_simp
  ring

/-- For two momenta (x, y) and (z, t) in a coordinate plane, with positive components, the squared distance between their images under Fock's projection is 4·kap²/(a1·a2) times the squared distance between the momenta. -/
theorem fock_projection_squared_distance_planar (kap x y z t a1 a2 : ℝ) (hkap : 0 < kap) (hx : 0 < x) (hy : 0 < y) (hz : 0 < z)
    (ht : 0 < t) (ea1 : a1 = x ^ 2 + y ^ 2 + kap ^ 2) (ea2 : a2 = z ^ 2 + t ^ 2 + kap ^ 2) :
    (2 * kap * x / a1 - 2 * kap * z / a2) ^ 2 + (2 * kap * y / a1 - 2 * kap * t / a2) ^ 2 + ((2 * kap ^ 2 - a1) / a1 - (2 * kap ^ 2 - a2) / a2) ^ 2 = 4 * kap ^ 2 * ((x - z) ^ 2 + (y - t) ^ 2) / (a1 * a2) := by
  subst ea2 ea1
  field_simp
  ring

end MomentumIdentitiesForTheOppenheimerBrinkman
